import Mathlib

/-!
# Line drop in a crosspoint array: cell position and the first segment

A crosspoint array has Ns word lines and Ns bit lines. Each line is fed at one end, open at the other, and has Ns segments of resistance r, the first between the driver and the first cell. Currents are steady. The selected cell carries the current I_s, and every other cell on its two lines carries the half-select current I_h. In the theorems a = r·I_s and b = r·I_h are the voltage drops these currents cause across one segment, and ps is the selected cell's node number, counted from the driver. Charge conservation and Ohm's law give the drop along one line as D(ps) = ps·a + b·ps·(2·Ns − ps − 1)/2. The far-corner cell, at node Ns of both lines, loses 2·D(Ns) = 2·Ns·a + Ns·(Ns − 1)·b. The theorems are algebraic identities for these expressions, with all variables taken as positive reals.
-/

open Real

namespace LineDropInACrosspointArray

/-- Moving the selected cell from node ps to node ps + 1 changes the drop along that line by D(ps + 1) − D(ps) = a + (Ns − ps − 1)·b. -/
theorem line_drop_increment_per_node (Ns ps a b : ℝ) (hNs : 0 < Ns) (hps : 0 < ps) (ha : 0 < a) (hb : 0 < b) :
    (ps + 1) * a + b * (ps + 1) * (2 * Ns - ps - 2) / 2 - (ps * a + b * ps * (2 * Ns - ps - 1) / 2) = a + (Ns - ps - 1) * b := by
  ring

/-- Subtracting the drop a + (Ns − 1)·b across the first segment of each of the two selected lines from the far-corner drop gives the far-corner expression with Ns replaced by Ns − 1. -/
theorem far_corner_drop_without_first_segments (Ns a b : ℝ) (hNs : 0 < Ns) (ha : 0 < a) (hb : 0 < b) :
    2 * Ns * a + Ns * (Ns - 1) * b - 2 * (a + (Ns - 1) * b) = 2 * (Ns - 1) * a + (Ns - 1) * (Ns - 2) * b := by
  ring

end LineDropInACrosspointArray
